import Mathlib

/-!
# Alloy composition from layer growth rates

A crystal AC and then an alloy of A, B and C grow layer by layer on a (001) surface of AC, in the zinc-blende structure. A and B share the group-III sites, all of which are filled. Both elements stick completely and do not desorb, their surface stocks stay constant, and the flux of A is the same in both runs.

JA and JB are the fluxes of A and B in atoms per unit area and time. Ns is the number of group-III sites per unit area in one layer, equal in both runs if the alloy keeps the in-plane lattice constant of AC. Otherwise the alloy's in-plane constant is 1 + q times that of AC. fA and ft are the layer rates of AC and of the alloy, in layers per unit time, sA and st the standard deviations of their measured values, and rho the correlation coefficient of the two errors.
-/

open Real

namespace AlloyCompositionFromLayerGrowthRates

/-- The fraction of B in the total group-III flux equals one minus the ratio of the layer rate of AC to that of the alloy, with each rate written as group-III flux divided by site density. -/
theorem composition_eq_one_sub_layer_rate_ratio (JA JB Ns : ℝ) (hJA : 0 < JA) (hJB : 0 < JB) (hNs : 0 < Ns) :
    JB / (JA + JB) = 1 - JA / Ns / ((JA + JB) / Ns) := by
  field_simp
  ring

/-- If the in-plane lattice constant of the alloy is larger than that of AC by the fraction q, one minus the ratio of the layer rates differs from the B fraction JB / (JA + JB) by that ratio times 2q + q². -/
theorem composition_shift_of_wider_alloy_lattice (JA JB q : ℝ) (hJA : 0 < JA) (hJB : 0 < JB) (hq : 0 < q) :
    1 - JA / ((JA + JB) * (1 + q) ^ 2) - JB / (JA + JB) = JA / ((JA + JB) * (1 + q) ^ 2) * (2 * q + q ^ 2) := by
  field_simp
  ring

/-- For positively correlated errors of the two layer rates, the first-order variance of the composition 1 − fA/ft equals (fA/ft)² times the sum of the squared relative errors minus 2·rho·sA·st/(fA·ft). -/
theorem composition_variance_of_correlated_rate_errors (fA ft sA st rho : ℝ) (hfA : 0 < fA) (hft : 0 < ft) (hsA : 0 < sA) (hst : 0 < st)
    (hrho : 0 < rho) :
    (deriv (fun fA ↦ 1 - fA / ft) fA) ^ 2 * sA ^ 2 + (deriv (fun ft ↦ 1 - fA / ft) ft) ^ 2 * st ^ 2 + 2 * rho * sA * st * deriv (fun fA ↦ 1 - fA / ft) fA * deriv (fun ft ↦ 1 - fA / ft) ft = (fA / ft) ^ 2 * ((sA / fA) ^ 2 + (st / ft) ^ 2 - 2 * rho * sA * st / (fA * ft)) := by
  have hder1 : HasDerivAt (fun fA ↦ 1 - fA / ft) _ fA :=
    ((hasDerivAt_id' _).div_const ft).const_sub 1
  have hder2 : HasDerivAt (fun ft ↦ 1 - fA / ft) _ ft :=
    ((hasDerivAt_const _ fA).fun_div (hasDerivAt_id' _) (by positivity)).const_sub 1
  rw [hder1.deriv, hder2.deriv]
  field_simp
  ring

end AlloyCompositionFromLayerGrowthRates
